import Mathlib

/-!
# Dimerisation of trimethylaluminium vapour and the aluminium fraction in AlInP

Trimethylaluminium vapour is modelled as an ideal equilibrium mixture of monomers and dimers with partial pressures p₁ and p₂ = K·p₁². At saturation pressure p, the monomer mole fraction is x, so Kp = (1−x)/x², and molecules average n = 2−x Al atoms. To first order, relative errors in n reach Kp amplified by the factor (2−x)²/(x(1−x)).

A saturated sample, shut off from its source, expands isothermally to rs times its volume, settling at pressure q and monomer fraction y; gs = rs·q/p. Aluminium conservation reads gs·(2−y) = 2−x. Together with Kq = (1−y)/y², this gives C(x) = 0 for the expansion cubic C(x) = rs·x²(2−gs−x) − (1−x)(x+2gs−2)².

In AlInP growth, u and Fs are the molar flows of aluminium and indium. Assuming equal incorporation efficiencies, the Al fraction on the metal sites is z = u/(u+Fs).
-/

open Real

namespace DimerisationOfTrimethylaluminiumVapourAndThe

/-- The numerator (2−x)² of the error amplification factor, minus eight times its denominator x(1−x), equals the square (3x−2)². -/
theorem amplification_numerator_sub_eight_denominator_eq_square (x : ℝ) (hx : 0 < x) :
    (2 - x) ^ 2 - 8 * x * (1 - x) = (3 * x - 2) ^ 2 := by
  ring

/-- The monomer fraction y = (x+2gs−2)/gs of the expanded sample satisfies the aluminium balance gs·(2−y) = 2−x. -/
theorem expanded_monomer_fraction_satisfies_atom_balance (x gs : ℝ) (hx : 0 < x) (hgs : 0 < gs) :
    gs * (2 - (x + 2 * gs - 2) / gs) = 2 - x := by
  field_simp
  ring

/-- At monomer fraction x = 0, the expansion cubic takes the value −4(gs−1)². -/
theorem expansion_cubic_at_zero (gs rs : ℝ) (hgs : 0 < gs) (hrs : 0 < rs) :
    rs * 0 ^ 2 * (2 - gs - 0) - (1 - 0) * (0 + 2 * gs - 2) ^ 2 = (-4) * (gs - 1) ^ 2 := by
  ring

/-- At x = 2−gs, the expansion cubic takes the value −gs²(gs−1). -/
theorem expansion_cubic_at_two_sub_gs (gs rs : ℝ) (hgs : 0 < gs) (hrs : 0 < rs) :
    rs * (2 - gs) ^ 2 * (2 - gs - (2 - gs)) - (1 - (2 - gs)) * (2 - gs + 2 * gs - 2) ^ 2 = (-gs ^ 2) * (gs - 1) := by
  ring

/-- For positive flows and fixed indium flow Fs, the Al fraction z = u/(u+Fs) varies with the aluminium flow u according to u·dz/du = z(1−z). -/
theorem aluminium_fraction_sensitivity_to_flow (u Fs : ℝ) (hu : 0 < u) (hFs : 0 < Fs) :
    u * deriv (fun u ↦ u / (u + Fs)) u = u / (u + Fs) * (1 - u / (u + Fs)) := by
  have hder : HasDerivAt (fun u ↦ u / (u + Fs)) _ u :=
    (hasDerivAt_id' _).fun_div ((hasDerivAt_id' _).add_const Fs) (by positivity)
  rw [hder.deriv]
  field_simp

end DimerisationOfTrimethylaluminiumVapourAndThe
